import Mathlib

/-!
# Tran–Blaha exchange potential in a two-level, two-electron model

Two electrons on one centre occupy a 1s orbital φs ∝ exp(−k·r); the empty orbital φp ∝ z·exp(−m·r) is the conduction level. Units are atomic; r is the distance from the centre. The density per spin is ns = k³·exp(−2k·r)/π, and uu is the electrostatic potential of this unit charge. The Tran–Blaha exchange potential is then −cc·uu + (3cc−2)·Cc·k, where cc weights the Becke–Roussel hole potential −uu and Cc = √(5/12)/π. Jsym is the mean of uu in φp, Ksym the exchange integral of φs and φp, and Ssym = 5k/8 − Jsym the slope of the eigenvalue gap with respect to cc at fixed exponents. That gap equals the frozen-orbital fundamental gap at cc = 1 + (Jsym−Ksym)/Ssym. The factor lam scales both exponents; kp is a trial 1s exponent. The closed forms are taken as given.
-/

open Real

namespace TranBlahaExchangePotentialInA

/-- Minus the radial derivative of the 1s spin density, divided by that density, equals 2k. -/
theorem neg_density_log_derivative_eq_twice_exponent (r k ns : ℝ) (hr : 0 < r) (hk : 0 < k) (ens : ns = k ^ 3 * exp ((-2) * k * r) / π) :
    (-deriv (fun r ↦ k ^ 3 * exp ((-2) * k * r) / π) r) / ns = 2 * k := by
  subst ens
  have hder : HasDerivAt (fun r ↦ k ^ 3 * exp ((-2) * k * r) / π) _ r :=
    (((hasDerivAt_id' _).const_mul ((-2) * k)).exp.const_mul (k ^ 3)).div_const π
  rw [hder.deriv]
  field_simp

/-- With decay constant a = 2k and x = 2k·r, the Becke–Roussel hole density a³·exp(−x)/(8π) at the reference point equals the spin density ns. -/
theorem model_hole_value_eq_spin_density (r k ns : ℝ) (hr : 0 < r) (hk : 0 < k) (ens : ns = k ^ 3 * exp ((-2) * k * r) / π) :
    (2 * k) ^ 3 * exp (-(2 * k * r)) / (8 * π) = ns := by
  subst ens
  ring

/-- For a nonzero gap slope, the ratio (Jsym − Ksym)/Ssym is unchanged when both exponents k and m are multiplied by the same positive factor lam. -/
theorem gap_shortfall_to_slope_ratio_scale_invariant (k m lam Jsym Ksym Ssym : ℝ) (hk : 0 < k) (hm : 0 < m) (hlam : 0 < lam)
    (hne : 5 * (lam * k) / 8 - (lam * m / 2 - (lam * m) ^ 5 * (lam * m + 3 * (lam * k)) / (2 * (lam * m + lam * k) ^ 5)) ≠ 0)
    (hne1 : Ssym ≠ 0) (eJsym : Jsym = m / 2 - m ^ 5 * (m + 3 * k) / (2 * (m + k) ^ 5))
    (eKsym : Ksym = 28 * k ^ 3 * m ^ 5 / (3 * (k + m) ^ 7)) (eSsym : Ssym = 5 * k / 8 - Jsym) :
    (lam * m / 2 - (lam * m) ^ 5 * (lam * m + 3 * (lam * k)) / (2 * (lam * m + lam * k) ^ 5) - 28 * (lam * k) ^ 3 * (lam * m) ^ 5 / (3 * (lam * k + lam * m) ^ 7)) / (5 * (lam * k) / 8 - (lam * m / 2 - (lam * m) ^ 5 * (lam * m + 3 * (lam * k)) / (2 * (lam * m + lam * k) ^ 5))) = (Jsym - Ksym) / Ssym := by
  subst eSsym eKsym eJsym
  field_simp

/-- The Coulomb integral of two 1s densities with exponents k and kp, taken as k·kp·(k² + 3k·kp + kp²)/(k + kp)³, has derivative 5/16 with respect to kp at kp = k. -/
theorem coulomb_integral_trial_exponent_derivative_at_equal_exponents (k : ℝ) (hk : 0 < k) :
    deriv (fun kp ↦ k * kp * (k ^ 2 + 3 * k * kp + kp ^ 2) / (k + kp) ^ 3) k = 5 / 16 := by
  have hder : HasDerivAt (fun kp ↦ k * kp * (k ^ 2 + 3 * k * kp + kp ^ 2) / (k + kp) ^ 3) _ k :=
    (((hasDerivAt_id' _).const_mul k).fun_mul ((((hasDerivAt_id' _).const_mul (3 * k)).const_add (k ^ 2)).fun_add ((hasDerivAt_id' _).fun_pow 2))).fun_div (((hasDerivAt_id' _).const_add k).fun_pow 3) (by positivity)
  rw [hder.deriv]
  field_simp
  ring

/-- At fixed r > 0, the derivative of the electrostatic potential (1 − (1 + k·r)·exp(−2k·r))/r with respect to the exponent k is (1 + 2k·r)·exp(−2k·r). -/
theorem electrostatic_potential_derivative_wrt_exponent (r k : ℝ) (hr : 0 < r) (hk : 0 < k) :
    deriv (fun k ↦ (1 - (1 + k * r) * exp ((-2) * k * r)) / r) k = (1 + 2 * k * r) * exp ((-2) * k * r) := by
  have hder : HasDerivAt (fun k ↦ (1 - (1 + k * r) * exp ((-2) * k * r)) / r) _ k :=
    (((((hasDerivAt_id' _).mul_const r).const_add 1).fun_mul (((hasDerivAt_id' _).const_mul (-2)).mul_const r).exp).const_sub 1).div_const r
  rw [hder.deriv]
  field_simp
  ring

/-- For r > 0, the model's Tran–Blaha exchange potential is the sum of the constant (3cc − 2)·Cc·k, the Coulomb term −cc/r and the term cc·(k + 1/r)·exp(−2k·r). -/
theorem exchange_potential_eq_constant_plus_coulomb_plus_exponential (r k cc Cc uu : ℝ) (hr : 0 < r) (hk : 0 < k) (hcc : 0 < cc) (eCc : Cc = √(5 / 12) / π)
    (euu : uu = (1 - (1 + k * r) * exp ((-2) * k * r)) / r) :
    (-cc) * uu + (3 * cc - 2) * Cc * k = (3 * cc - 2) * Cc * k - cc / r + cc * (k + 1 / r) * exp ((-2) * k * r) := by
  subst euu eCc
  field_simp
  ring

end TranBlahaExchangePotentialInA
